import Mathlib

/-!
# Relativistic virial theorem for a diatomic molecule: a one-electron trial state and a Morse curve

A Dirac electron binds to fixed point nuclei with charge numbers ZA, ZB at distance Rr; gg = e²/4πε₀. Its trial spinor has density proportional to exp(−2·zt·r) around nucleus A. Vex is the potential energy V, including nuclear repulsion. With K = ⟨cα·p⟩, stationarity in the exponent zt gives K = −zt·∂V/∂zt; KVex is the resulting closed form of K+V. In the scaling identity, s is a scale factor.

In the Morse identities, s = R/Rₑ is the bond length over its equilibrium value, b = a·Rₑ with a the Morse exponent, and ys = exp(−b(s−1)). The interaction energy is U = Dₑ(ys²−2ys), with well depth Dₑ. The virial theorem for stationary states, taken as given here, yields K+V = −R·dU/dR and 2mc²ΔN_S = −U−R·dU/dR, where m is the electron mass and ΔN_S the change in small-component population from infinite separation.
-/

open Real

namespace RelativisticVirialTheoremForADiatomic

/-- Multiplying the exponent zt by s and dividing the internuclear distance by s multiplies the potential energy of the trial state by s. -/
theorem potential_energy_scaling (s zt Rr ZA ZB gg Vex : ℝ) (hs : 0 < s) (hzt : 0 < zt) (hRr : 0 < Rr) (hZA : 0 < ZA)
    (hZB : 0 < ZB) (hgg : 0 < gg)
    (eVex : Vex = (-gg) * ZA * zt + gg * ZB * (ZA - 1 + (1 + zt * Rr) * exp ((-2) * zt * Rr)) / Rr) :
    (-gg) * ZA * (s * zt) + gg * ZB * (ZA - 1 + (1 + s * zt * (Rr / s)) * exp ((-2) * (s * zt) * (Rr / s))) / (Rr / s) = s * Vex := by
  subst eVex
  field_simp

/-- At fixed internuclear distance, the derivative of the potential energy with respect to the exponent zt is −gg·[ZA + ZB·(1 + 2·zt·Rr)·exp(−2·zt·Rr)]. -/
theorem potential_energy_deriv_exponent (zt Rr ZA ZB gg : ℝ) (hzt : 0 < zt) (hRr : 0 < Rr) (hZA : 0 < ZA) (hZB : 0 < ZB)
    (hgg : 0 < gg) :
    deriv (fun zt ↦ (-gg) * ZA * zt + gg * ZB * (ZA - 1 + (1 + zt * Rr) * exp ((-2) * zt * Rr)) / Rr) zt = (-gg) * (ZA + ZB * (1 + 2 * zt * Rr) * exp ((-2) * zt * Rr)) := by
  have hder : HasDerivAt (fun zt ↦ (-gg) * ZA * zt + gg * ZB * (ZA - 1 + (1 + zt * Rr) * exp ((-2) * zt * Rr)) / Rr) _ zt :=
    ((hasDerivAt_id' _).const_mul ((-gg) * ZA)).fun_add (((((((hasDerivAt_id' _).mul_const Rr).const_add 1).fun_mul (((hasDerivAt_id' _).const_mul (-2)).mul_const Rr).exp).const_add (ZA - 1)).const_mul (gg * ZB)).div_const Rr)
  rw [hder.deriv]
  field_simp
  ring

/-- The sum −zt·∂V/∂zt + V, which is K + V for a stationary trial state, equals KVex = (gg·ZB/Rr)·[ZA − 1 + (1 + 2x + 2x²)·exp(−2x)], with x = zt·Rr. -/
theorem exponent_virial_plus_potential_closed_form (zt Rr ZA ZB gg KVex Vex : ℝ) (hzt : 0 < zt) (hRr : 0 < Rr) (hZA : 0 < ZA) (hZB : 0 < ZB)
    (hgg : 0 < gg)
    (eKVex : KVex = gg * ZB * (ZA - 1 + (1 + 2 * zt * Rr + 2 * zt ^ 2 * Rr ^ 2) * exp ((-2) * zt * Rr)) / Rr)
    (eVex : Vex = (-gg) * ZA * zt + gg * ZB * (ZA - 1 + (1 + zt * Rr) * exp ((-2) * zt * Rr)) / Rr) :
    (-zt) * deriv (fun zt ↦ (-gg) * ZA * zt + gg * ZB * (ZA - 1 + (1 + zt * Rr) * exp ((-2) * zt * Rr)) / Rr) zt + Vex = KVex := by
  subst eVex eKVex
  have hder : HasDerivAt (fun zt ↦ (-gg) * ZA * zt + gg * ZB * (ZA - 1 + (1 + zt * Rr) * exp ((-2) * zt * Rr)) / Rr) _ zt :=
    ((hasDerivAt_id' _).const_mul ((-gg) * ZA)).fun_add (((((((hasDerivAt_id' _).mul_const Rr).const_add 1).fun_mul (((hasDerivAt_id' _).const_mul (-2)).mul_const Rr).exp).const_add (ZA - 1)).const_mul (gg * ZB)).div_const Rr)
  rw [hder.deriv]
  ring

/-- For the Morse curve, −R·dU/dR in units of the well depth Dₑ equals −2·b·s·ys·(1 − ys). -/
theorem morse_neg_distance_mul_slope (s b ys : ℝ) (hs : 0 < s) (hb : 0 < b) (eys : ys = exp ((-b) * (s - 1))) :
    (-s) * deriv (fun s ↦ (exp ((-b) * (s - 1))) ^ 2 - 2 * exp ((-b) * (s - 1))) s = (-2) * b * s * ys * (1 - ys) := by
  subst eys
  have hder : HasDerivAt (fun s ↦ (exp ((-b) * (s - 1))) ^ 2 - 2 * exp ((-b) * (s - 1))) _ s :=
    ((((hasDerivAt_id' _).sub_const 1).const_mul (-b)).exp.fun_pow 2).fun_sub ((((hasDerivAt_id' _).sub_const 1).const_mul (-b)).exp.const_mul 2)
  rw [hder.deriv]
  ring

/-- The expression 2 − ys − 2·b·s·(1 − ys), which for the Morse curve is 2mc²ΔN_S divided by Dₑ·ys, has the derivative −b·[(2·b·s − 1)·ys + 2·(1 − ys)] with respect to the reduced bond length s. -/
theorem morse_small_component_change_deriv (s b ys : ℝ) (hs : 0 < s) (hb : 0 < b) (eys : ys = exp ((-b) * (s - 1))) :
    deriv (fun s ↦ 2 - exp ((-b) * (s - 1)) - 2 * b * s * (1 - exp ((-b) * (s - 1)))) s = (-b) * ((2 * b * s - 1) * ys + 2 * (1 - ys)) := by
  subst eys
  have hder : HasDerivAt (fun s ↦ 2 - exp ((-b) * (s - 1)) - 2 * b * s * (1 - exp ((-b) * (s - 1)))) _ s :=
    ((((hasDerivAt_id' _).sub_const 1).const_mul (-b)).exp.const_sub 2).fun_sub (((hasDerivAt_id' _).const_mul (2 * b)).fun_mul ((((hasDerivAt_id' _).sub_const 1).const_mul (-b)).exp.const_sub 1))
  rw [hder.deriv]
  ring

end RelativisticVirialTheoremForADiatomic
